import Mathlib

/-!
# Gas diffusion and meniscus pressure at a cavity in a dissolving surface

A dissolving flat solid releases dissolved gas into a liquid with molar flux JJ. The dilute gas diffuses steadily, with diffusivity DD and no advection, across a stagnant layer of thickness dd. Here z is the distance from the face, and ci is the bulk concentration, reached at z = dd.

A cylindrical cavity of mouth radius aa holds a gas pocket, whose meniscus is a spherical cap with surface tension gg. Pinned at the rim, with apex height hh above the face, the cap has the Young–Laplace excess pressure 4·gg·hh/(aa² + hh²); for the hemisphere this is 2·gg/aa.

For a hemispherical meniscus much smaller than the layer thickness, the pocket's disturbance of the concentration, normalised to 1 on the meniscus, is aa/r at leading order, where r is the distance from the centre of the mouth. JJ, DD, dd, z, ci, aa, gg and hh are positive.
-/

open Real

namespace GasDiffusionAndMeniscusPressureAt

/-- For the linear concentration profile ci + JJ·(dd − z)/DD, the Fick flux, −DD times the derivative with respect to z, equals JJ at every z > 0. -/
theorem linear_profile_carries_source_flux (z JJ DD dd ci : ℝ) (hz : 0 < z) (hJJ : 0 < JJ) (hDD : 0 < DD) (hdd : 0 < dd)
    (hci : 0 < ci) :
    (-DD) * deriv (fun z ↦ ci + JJ * (dd - z) / DD) z = JJ := by
  have hder : HasDerivAt (fun z ↦ ci + JJ * (dd - z) / DD) _ z :=
    ((((hasDerivAt_id' _).const_sub dd).const_mul JJ).div_const DD).const_add ci
  rw [hder.deriv]
  field_simp

/-- The excess pressure 2·gg/aa of the hemisphere minus that of a cap pinned at the rim with apex height hh equals 2·gg·(aa − hh)²/(aa·(aa² + hh²)). -/
theorem hemisphere_minus_pinned_cap_excess_pressure (aa hh gg : ℝ) (haa : 0 < aa) (hhh : 0 < hh) (hgg : 0 < gg) :
    2 * gg / aa - 4 * gg * hh / (aa ^ 2 + hh ^ 2) = 2 * gg * (aa - hh) ^ 2 / (aa * (aa ^ 2 + hh ^ 2)) := by
  field_simp
  ring

/-- The area 2π·aa² of the hemisphere times the negative derivative of the normalised concentration disturbance aa/r with respect to r, taken at r = aa, equals 2π·aa. -/
theorem hemisphere_flux_factor_eq_two_pi_radius (aa : ℝ) (haa : 0 < aa) :
    (-2) * π * aa ^ 2 * deriv (fun r ↦ aa / r) aa = 2 * π * aa := by
  have hder : HasDerivAt (fun r ↦ aa / r) _ aa :=
    (hasDerivAt_const _ aa).fun_div (hasDerivAt_id' _) (by positivity)
  rw [hder.deriv]
  field_simp
  ring

end GasDiffusionAndMeniscusPressureAt
